import Mathlib

/-!
# Long-range interactions of hydrogen: dipolar source term and dipole–dipole coupling

A ground-state hydrogen atom has a partner at large distance R along the z axis. Their interaction V is treated as a perturbation, in atomic units.

In the first case the partner is a point charge q, and r is the electron's distance from its nucleus. The radial functions g1 and g2 appear in the first-order wavefunction ψ₁ = (q·g1·P₁/R² + q·g2·P₂/R³ + …)ψ₀, where ψ₀ is the ground state and Pₗ(cos θ) are Legendre polynomials. The source −Vψ₁ of the second-order wavefunction has the R⁻⁵ part (q²/R⁵)(r·g2 + r²·g1)P₁P₂ψ₀. Since P₁P₂ = (2/5)P₁ + (3/5)P₃, its dipolar (P₁) component carries the factor 2/5.

In the second case the partner is another hydrogen atom. The electrons have coordinates (x1, y1, z1) and (x2, y2, z2), each measured from its own nucleus. The leading interaction is W₁₁/R³, with W₁₁ = x1·x2 + y1·y2 − 2·z1·z2.
-/

open Real

namespace LongRangeInteractionsOfHydrogenDipolar

/-- For r > 0, with g1 = r + r²/2 and g2 = r²/2 + r³/3, the radial factor (2/5)(r·g2 + r²·g1) of the dipolar source term equals 3r³/5 + r⁴/3. -/
theorem dipolar_source_radial_factor (r g1 g2 : ℝ) (hr : 0 < r) (eg1 : g1 = r + r ^ 2 / 2) (eg2 : g2 = r ^ 2 / 2 + r ^ 3 / 3) :
    2 * (r * g2 + r ^ 2 * g1) / 5 = 3 * r ^ 3 / 5 + r ^ 4 / 3 := by
  subst eg2 eg1
  ring

/-- The mean of the squares of the three partial derivatives of the dipole–dipole coupling W₁₁ with respect to the second electron's coordinates x2, y2 and z2 equals (x1² + y1² + 4·z1²)/3. -/
theorem dipole_dipole_coupling_mean_squared_partial_derivatives (x1 y1 z1 x2 y2 z2 : ℝ) :
    ((deriv (fun x2 ↦ x1 * x2 + y1 * y2 - 2 * z1 * z2) x2) ^ 2 + (deriv (fun y2 ↦ x1 * x2 + y1 * y2 - 2 * z1 * z2) y2) ^ 2 + (deriv (fun z2 ↦ x1 * x2 + y1 * y2 - 2 * z1 * z2) z2) ^ 2) / 3 = (x1 ^ 2 + y1 ^ 2 + 4 * z1 ^ 2) / 3 := by
  have hder1 : HasDerivAt (fun x2 ↦ x1 * x2 + y1 * y2 - 2 * z1 * z2) _ x2 :=
    (((hasDerivAt_id' _).const_mul x1).add_const (y1 * y2)).sub_const (2 * z1 * z2)
  have hder2 : HasDerivAt (fun y2 ↦ x1 * x2 + y1 * y2 - 2 * z1 * z2) _ y2 :=
    (((hasDerivAt_id' _).const_mul y1).const_add (x1 * x2)).sub_const (2 * z1 * z2)
  have hder3 : HasDerivAt (fun z2 ↦ x1 * x2 + y1 * y2 - 2 * z1 * z2) _ z2 :=
    ((hasDerivAt_id' _).const_mul (2 * z1)).const_sub (x1 * x2 + y1 * y2)
  rw [hder1.deriv, hder2.deriv, hder3.deriv]
  ring

end LongRangeInteractionsOfHydrogenDipolar
